import Mathlib

/-!
# Dundurs parameters and Hooke's law for two bonded elastic solids

Two bonded isotropic, linearly elastic solids in plane strain or plane stress have shear moduli m1, m2 and plane constants x1, x2: 3−4v in plane strain, (3−v)/(1+v) in plane stress, for Poisson ratio v. With c₁ = (x1+1)/m1, c₂ = (x2+1)/m2 and Sm = c₁+c₂, the Dundurs parameters are al = (c₂−c₁)/Sm and be = ((x2−1)/m2−(x1−1)/m1)/Sm; also g = 1/(m1·Sm).

The in-plane stress σ has normal components sx, sy and shear component txy. Hooke's law is assumed: in solid 1, εᵢₖ = (σᵢₖ−(3−x1)(sx+sy)δᵢₖ/4)/(2·m1), and likewise in the other solids.

As a sleeve around a cylindrical plug, solid 2 carries radial stress A+B/r² and hoop stress A−B/r² at radius r. A second pair of solids with the same al and be has c₁, c₂ multiplied by lam. Its sleeve has shear modulus n2 and plane constant y2, and et = lam/m2−1/n2.
-/

open Real

namespace DundursParametersAndHookeSLaw

/-- The ratio of the shear moduli is m1/m2 = 1 + (al − be)/(2g). -/
theorem shear_modulus_ratio_from_dundurs_parameters (m1 m2 x1 x2 Sm al be g : ℝ) (hm1 : 0 < m1) (hm2 : 0 < m2) (hx1 : 0 < x1) (hx2 : 0 < x2)
    (eSm : Sm = (x1 + 1) / m1 + (x2 + 1) / m2)
    (eal : al = ((x2 + 1) / m2 - (x1 + 1) / m1) / Sm)
    (ebe : be = ((x2 - 1) / m2 - (x1 - 1) / m1) / Sm) (eg : g = 1 / (m1 * Sm)) :
    m1 / m2 = 1 + (al - be) / (2 * g) := by
  subst eg ebe eal eSm
  field_simp
  ring

/-- The plane constant of solid 1 is x1 = (1 − al)/(2g) − 1. -/
theorem first_plane_constant_from_dundurs_alpha_and_g (m1 m2 x1 x2 Sm al g : ℝ) (hm1 : 0 < m1) (hm2 : 0 < m2) (hx1 : 0 < x1) (hx2 : 0 < x2)
    (eSm : Sm = (x1 + 1) / m1 + (x2 + 1) / m2)
    (eal : al = ((x2 + 1) / m2 - (x1 + 1) / m1) / Sm) (eg : g = 1 / (m1 * Sm)) :
    x1 = (1 - al) / (2 * g) - 1 := by
  subst eg eal eSm
  field_simp
  ring

/-- For a positive Poisson ratio v and the plane-stress constant κ = (3 − v)/(1 + v), the factor (3 − κ)/4 in Hooke's law equals v/(1 + v). -/
theorem hooke_trace_factor_in_plane_stress (v : ℝ) (hv : 0 < v) :
    (3 - (3 - v) / (1 + v)) / 4 = v / (1 + v) := by
  field_simp
  ring

/-- For tensile stresses sx and sy, the normal strain along x that Hooke's law gives in solid 1 equals c₁(sx + sy)/8 − sy/(2·m1). -/
theorem hooke_normal_strain_split (m1 x1 sx sy : ℝ) (hm1 : 0 < m1) (hx1 : 0 < x1) (hsx : 0 < sx) (hsy : 0 < sy) :
    (sx - (3 - x1) / 4 * (sx + sy)) / (2 * m1) = (x1 + 1) / m1 / 8 * (sx + sy) - sy / (2 * m1) := by
  ring

/-- For positive sx, sy and txy, the expression for 2·m1·σᵢₖεᵢₖ (summed over i and k) in solid 1 equals the squared in-plane stress deviator, (sx − sy)²/2 + 2·txy², plus the trace term (x1 − 1)(sx + sy)²/4. -/
theorem stress_strain_product_splits_into_deviator_and_trace (x1 sx sy txy : ℝ) (hx1 : 0 < x1) (hsx : 0 < sx) (hsy : 0 < sy) (htxy : 0 < txy) :
    sx ^ 2 + sy ^ 2 + 2 * txy ^ 2 - (3 - x1) / 4 * (sx + sy) ^ 2 = (sx - sy) ^ 2 / 2 + 2 * txy ^ 2 + (x1 - 1) / 4 * (sx + sy) ^ 2 := by
  ring

/-- For positive A, B and r, the derivative with respect to r of the sleeve's radial displacement u = ((x2 − 1)·A·r/2 − B/r)/(2·m2) equals the radial strain that Hooke's law gives for the sleeve stress. -/
theorem sleeve_displacement_derivative_eq_radial_strain (m2 x2 r A B : ℝ) (hm2 : 0 < m2) (hx2 : 0 < x2) (hr : 0 < r) (hA : 0 < A) (hB : 0 < B) :
    deriv (fun r ↦ ((x2 - 1) * A * r / 2 - B / r) / (2 * m2)) r = (A + B / r ^ 2 - (3 - x2) / 2 * A) / (2 * m2) := by
  have hder : HasDerivAt (fun r ↦ ((x2 - 1) * A * r / 2 - B / r) / (2 * m2)) _ r :=
    ((((hasDerivAt_id' _).const_mul ((x2 - 1) * A)).div_const 2).fun_sub ((hasDerivAt_const _ B).fun_div (hasDerivAt_id' _) (by positivity))).div_const (2 * m2)
  rw [hder.deriv]
  ring

/-- Let u be the radial displacement of the first pair's sleeve, and let lam, et, A, B and r be positive. The derivative of lam·u + (et/2)(A·r + B/r) with respect to r equals the radial strain that Hooke's law gives for the same stress in the second pair's sleeve, with n2 = 1/(lam/m2 − et) and y2 = lam·c₂·n2 − 1. -/
theorem second_pair_sleeve_displacement_derivative_eq_radial_strain (m2 x2 lam et r A B n2 y2 : ℝ) (hm2 : 0 < m2) (hx2 : 0 < x2) (hlam : 0 < lam)
    (het : 0 < et) (hr : 0 < r) (hA : 0 < A) (hB : 0 < B) (hne : lam / m2 - et ≠ 0)
    (hne1 : 2 * n2 ≠ 0) (en2 : n2 = 1 / (lam / m2 - et))
    (ey2 : y2 = lam * (x2 + 1) / m2 * n2 - 1) :
    deriv (fun r ↦ lam * (((x2 - 1) * A * r / 2 - B / r) / (2 * m2)) + et / 2 * (A * r + B / r)) r = (A + B / r ^ 2 - (3 - y2) / 2 * A) / (2 * n2) := by
  subst ey2 en2
  have hder : HasDerivAt (fun r ↦ lam * (((x2 - 1) * A * r / 2 - B / r) / (2 * m2)) + et / 2 * (A * r + B / r)) _ r :=
    ((((((hasDerivAt_id' _).const_mul ((x2 - 1) * A)).div_const 2).fun_sub ((hasDerivAt_const _ B).fun_div (hasDerivAt_id' _) (by positivity))).div_const (2 * m2)).const_mul lam).fun_add ((((hasDerivAt_id' _).const_mul A).fun_add ((hasDerivAt_const _ B).fun_div (hasDerivAt_id' _) (by positivity))).const_mul (et / 2))
  rw [hder.deriv]
  grind

end DundursParametersAndHookeSLaw
